import Mathlib

/-!
# Stark resonances of a symmetric top and the change of dipole moment on vibrational excitation

A rigid symmetric top has dipole moments ua (upper vibrational state) and ub (lower), with um = (ua+ub)/2 and du = ua−ub. A static field Es tunes a parallel-band line into resonance with a laser; ds is the laser frequency minus the zero-field line frequency. Js, Ks, Ms are the lower-state quantum numbers J, K, M (total, axial, along the field), here positive reals; m = M+½. Bs is the rotational constant B, a frequency.

For moment μ and field E, with μE ≪ hB, the first-order shift is −μEKM/(J(J+1)). Resonance requires h·ds to equal the upper shift minus the lower. The second-order shift is μ²E²·brk/(2hB), where brk = f(J)−f(J+1) and f(j) = (j²−K²)(j²−M²)/(j³(4j²−1)); csym is the coefficient of M² in brk. At second order both states are given moment um and the same B. The theorems are algebraic steps from these formulas.
-/

open Real

namespace StarkResonancesOfASymmetricTop

/-- For the Q-line component M → M+1, the upper first-order Stark shift minus the lower one is −Es·K·(ua + M(ua−ub))/(J(J+1)). -/
theorem q_line_first_order_shift (Js Ks Ms Es ua ub : ℝ) (hJs : 0 < Js) (hKs : 0 < Ks) (hMs : 0 < Ms) (hEs : 0 < Es)
    (hua : 0 < ua) (hub : 0 < ub) :
    (-Es) * Ks * (ua * (Ms + 1) / (Js * (Js + 1)) - ub * Ms / (Js * (Js + 1))) = (-Es) * Ks * (ua + Ms * (ua - ub)) / (Js * (Js + 1)) := by
  ring

/-- The combination ua + M(ua−ub) in the Q-line shift equals the mean of the two moments plus m = M+½ times their difference. -/
theorem q_line_moment_eq_mean_plus_m_times_difference (Ms ua ub : ℝ) (hMs : 0 < Ms) (hua : 0 < ua) (hub : 0 < ub) :
    ua + Ms * (ua - ub) = (ua + ub) / 2 + (Ms + 1 / 2) * (ua - ub) := by
  ring

/-- Take Emax and Emin proportional to 1/(um − (J−½)du) and 1/(um + (J−½)du), the form of the outermost first-order resonance fields of a Q line. For du > 0 and nonzero denominators, 2/(2J−1) times (Emax−Emin)/(Emax+Emin) equals du/um. -/
theorem relative_field_spread_gives_dipole_ratio (Js um du : ℝ) (hJs : 0 < Js) (hum : 0 < um) (hdu : 0 < du)
    (hne : 1 / (um - (Js - 1 / 2) * du) + 1 / (um + (Js - 1 / 2) * du) ≠ 0)
    (hne1 : 2 * Js - 1 ≠ 0) (hne2 : um - (Js - 1 / 2) * du ≠ 0)
    (hne3 : um + (Js - 1 / 2) * du ≠ 0) :
    2 / (2 * Js - 1) * (1 / (um - (Js - 1 / 2) * du) - 1 / (um + (Js - 1 / 2) * du)) / (1 / (um - (Js - 1 / 2) * du) + 1 / (um + (Js - 1 / 2) * du)) = du / um := by
  grind

/-- In the combination ua + M(ua−ub), replacing M by −M−1, that is m by −m, has the same effect as interchanging the upper and lower dipole moments. -/
theorem reversing_m_interchanges_moments (Ms ua ub : ℝ) (hMs : 0 < Ms) (hua : 0 < ua) (hub : 0 < ub) :
    ua + ((-Ms) - 1) * (ua - ub) = ub + Ms * (ub - ua) := by
  ring

/-- The factor (J−M)(J+M+1) in the zero-field strength of the Q-line component M → M+1 equals (J+½)² − m², which is even in m. -/
theorem line_strength_factor_even_in_m (Js Ms : ℝ) (hJs : 0 < Js) (hMs : 0 < Ms) :
    (Js - Ms) * (Js + Ms + 1) = (Js + 1 / 2) ^ 2 - (Ms + 1 / 2) ^ 2 := by
  ring

/-- For the R-line component J → J+1 with M unchanged and moments um ± du/2, the upper first-order Stark shift minus the lower one is Es·K·M·(2um − (J+1)du)/(J(J+1)(J+2)). -/
theorem r_line_first_order_shift (Js Ks Ms Es um du : ℝ) (hJs : 0 < Js) (hKs : 0 < Ks) (hMs : 0 < Ms) (hEs : 0 < Es)
    (hum : 0 < um) (hdu : 0 < du) :
    (-Es) * Ks * Ms * ((um + du / 2) / ((Js + 1) * (Js + 2)) - (um - du / 2) / (Js * (Js + 1))) = Es * Ks * Ms * (2 * um - (Js + 1) * du) / (Js * (Js + 1) * (Js + 2)) := by
  field_simp
  ring

/-- When M is raised to M+1 at fixed J and K, half the change of the second-order bracket brk equals m·csym. -/
theorem second_order_bracket_difference_linear_in_m (Js Ks Ms brk csym : ℝ) (hJs : 0 < Js) (hKs : 0 < Ks) (hMs : 0 < Ms)
    (hne : Js ^ 3 * (4 * Js ^ 2 - 1) ≠ 0) (hne1 : (Js + 1) ^ 3 * (4 * (Js + 1) ^ 2 - 1) ≠ 0)
    (hne2 : Js ^ 3 * (2 * Js - 1) * (2 * Js + 1) ≠ 0)
    (ebrk : brk = (Js ^ 2 - Ks ^ 2) * (Js ^ 2 - Ms ^ 2) / (Js ^ 3 * (4 * Js ^ 2 - 1)) - ((Js + 1) ^ 2 - Ks ^ 2) * ((Js + 1) ^ 2 - Ms ^ 2) / ((Js + 1) ^ 3 * (4 * (Js + 1) ^ 2 - 1)))
    (ecsym : csym = ((Js + 1) ^ 2 - Ks ^ 2) / ((Js + 1) ^ 3 * (2 * Js + 1) * (2 * Js + 3)) - (Js ^ 2 - Ks ^ 2) / (Js ^ 3 * (2 * Js - 1) * (2 * Js + 1))) :
    ((Js ^ 2 - Ks ^ 2) * (Js ^ 2 - (Ms + 1) ^ 2) / (Js ^ 3 * (4 * Js ^ 2 - 1)) - ((Js + 1) ^ 2 - Ks ^ 2) * ((Js + 1) ^ 2 - (Ms + 1) ^ 2) / ((Js + 1) ^ 3 * (4 * (Js + 1) ^ 2 - 1)) - brk) / 2 = (Ms + 1 / 2) * csym := by
  subst ecsym ebrk
  ring

/-- Here Ks stands for k = |K|. The second-order addition to du, −csym·J(J+1)·um²·(E/(hK))/B, equals csym·(J(J+1)/k)²·ds·um/B when E/(hK) is given its value at the centre of the first-order pattern, −ds·J(J+1)/(k²·um). -/
theorem second_order_term_of_apparent_dipole_difference (Js Ks um ds Bs csym : ℝ) (hJs : 0 < Js) (hKs : 0 < Ks) (hum : 0 < um) (hds : 0 < ds)
    (hBs : 0 < Bs) (hne : Js ^ 3 * (2 * Js - 1) * (2 * Js + 1) ≠ 0)
    (ecsym : csym = ((Js + 1) ^ 2 - Ks ^ 2) / ((Js + 1) ^ 3 * (2 * Js + 1) * (2 * Js + 3)) - (Js ^ 2 - Ks ^ 2) / (Js ^ 3 * (2 * Js - 1) * (2 * Js + 1))) :
    (-csym) * Js * (Js + 1) * um ^ 2 * ((-ds) * Js * (Js + 1) / (Ks ^ 2 * um)) / Bs = csym * (Js * (Js + 1) / Ks) ^ 2 * ds * um / Bs := by
  subst ecsym
  field_simp

/-- For |K| = J, the coefficient csym·(J+1)² of ds·um/B in the second-order addition to du equals 1/((J+1)(2J+3)). -/
theorem apparent_difference_coefficient_for_k_eq_j (Js : ℝ) (hJs : 0 < Js) (hne : Js ^ 3 * (2 * Js - 1) * (2 * Js + 1) ≠ 0) :
    (((Js + 1) ^ 2 - Js ^ 2) / ((Js + 1) ^ 3 * (2 * Js + 1) * (2 * Js + 3)) - (Js ^ 2 - Js ^ 2) / (Js ^ 3 * (2 * Js - 1) * (2 * Js + 1))) * (Js + 1) ^ 2 = 1 / ((Js + 1) * (2 * Js + 3)) := by
  field_simp
  ring

end StarkResonancesOfASymmetricTop
